import Mathlib

/-!
# Desorption parameters from the HD line of a mixed H and D layer: isotope fraction and error sensitivities

H and D adatoms on Pd(100) mix randomly and leave only by recombination, without readsorption. All isotopic pairs share the coefficient kk = ν·exp(−E/(k_B·T)), with constant E and ν. Temperature T rises at rate β. In the first theorem, pH and pD are the H and D coverages.

The HD desorption line has peak temperature Ts and full width at half maximum Ws; es stands for E/(k_B·Ts), and z0 = 2·ln(1+√2). The following formulas, which keep the first correction in 1/es, are premises: es = 2·z0·Ts/Ws − 2; Ens = es·Ts is E/k_B; nus = es²·exp(es)/(pH·Ts·(es+2)) is ν/β, where pH now means the initial total coverage. For two runs with initial total coverages c1, c2 and peak temperatures T1, T2, Ls = ln(c1·T1²/(c2·T2²)), and Ess = Ls/(1/T1 − 1/T2) is E/k_B estimated from the peak shift.
-/

open Real

namespace DesorptionParametersFromTheHdLine

/-- When the H and D coverages change at the rates −kk·pH² − kk·pH·pD and −kk·pD² − kk·pH·pD, the chain-rule expression for the rate of change of the H fraction pH/(pH + pD) is zero. The identity is written with 1 added to both sides. -/
theorem hydrogen_fraction_rate_vanishes (pH pD kk : ℝ) (hpH : 0 < pH) (hpD : 0 < pD) (hkk : 0 < kk) :
    deriv (fun pH ↦ pH / (pH + pD)) pH * ((-kk) * pH ^ 2 - kk * pH * pD) + deriv (fun pD ↦ pH / (pH + pD)) pD * ((-kk) * pD ^ 2 - kk * pH * pD) + 1 = 1 := by
  have hder1 : HasDerivAt (fun pH ↦ pH / (pH + pD)) _ pH :=
    (hasDerivAt_id' _).fun_div ((hasDerivAt_id' _).add_const pD) (by positivity)
  have hder2 : HasDerivAt (fun pD ↦ pH / (pH + pD)) _ pD :=
    (hasDerivAt_const _ pH).fun_div ((hasDerivAt_id' _).const_add pH) (by positivity)
  rw [hder1.deriv, hder2.deriv]
  ring

/-- At fixed width, the logarithmic sensitivity of the desorption energy inferred from the width to the peak temperature is (Ts/Ens)·∂Ens/∂Ts = 2 + 2/es. -/
theorem energy_sensitivity_to_peak_temperature (Ts Ws z0 es Ens : ℝ) (hTs : 0 < Ts) (hWs : 0 < Ws) (hne : Ens ≠ 0) (hne1 : es ≠ 0)
    (ez0 : z0 = 2 * log (1 + √2)) (ees : es = 2 * z0 * Ts / Ws - 2) (eEns : Ens = es * Ts) :
    Ts * deriv (fun Ts ↦ (2 * (2 * log (1 + √2)) * Ts / Ws - 2) * Ts) Ts / Ens = 2 + 2 / es := by
  subst eEns ees ez0
  have hder : HasDerivAt (fun Ts ↦ (2 * (2 * log (1 + √2)) * Ts / Ws - 2) * Ts) _ Ts :=
    ((((hasDerivAt_id' _).const_mul (2 * (2 * log (1 + √2)))).div_const Ws).sub_const 2).fun_mul (hasDerivAt_id' _)
  rw [hder.deriv]
  grind

/-- At fixed peak temperature, the logarithmic sensitivity of the inferred desorption energy to the line width is (Ws/Ens)·∂Ens/∂Ws = −(1 + 2/es). -/
theorem energy_sensitivity_to_line_width (Ts Ws z0 es Ens : ℝ) (hTs : 0 < Ts) (hWs : 0 < Ws) (hne : Ens ≠ 0) (hne1 : es ≠ 0)
    (ez0 : z0 = 2 * log (1 + √2)) (ees : es = 2 * z0 * Ts / Ws - 2) (eEns : Ens = es * Ts) :
    Ws * deriv (fun Ws ↦ (2 * (2 * log (1 + √2)) * Ts / Ws - 2) * Ts) Ws / Ens = -(1 + 2 / es) := by
  subst eEns ees ez0
  have hder : HasDerivAt (fun Ws ↦ (2 * (2 * log (1 + √2)) * Ts / Ws - 2) * Ts) _ Ws :=
    (((hasDerivAt_const _ (2 * (2 * log (1 + √2)) * Ts)).fun_div (hasDerivAt_id' _) (by positivity)).sub_const 2).mul_const Ts
  rw [hder.deriv]
  grind

/-- At fixed peak temperature and width, the logarithmic sensitivity of the inferred prefactor to the initial total coverage pH is (pH/nus)·∂nus/∂pH = −1. -/
theorem prefactor_sensitivity_to_initial_coverage (pH Ts Ws z0 es nus : ℝ) (hpH : 0 < pH) (hTs : 0 < Ts) (hWs : 0 < Ws)
    (hne : pH * Ts * (es + 2) ≠ 0) (hne1 : nus ≠ 0)
    (hne2 : pH * Ts * (2 * (2 * log (1 + √2)) * Ts / Ws - 2 + 2) ≠ 0)
    (ez0 : z0 = 2 * log (1 + √2)) (ees : es = 2 * z0 * Ts / Ws - 2)
    (enus : nus = es ^ 2 * exp es / (pH * Ts * (es + 2))) :
    pH * deriv (fun pH ↦ (2 * (2 * log (1 + √2)) * Ts / Ws - 2) ^ 2 * exp (2 * (2 * log (1 + √2)) * Ts / Ws - 2) / (pH * Ts * (2 * (2 * log (1 + √2)) * Ts / Ws - 2 + 2))) pH / nus = -1 := by
  subst enus ees ez0
  have hder : HasDerivAt (fun pH ↦ (2 * (2 * log (1 + √2)) * Ts / Ws - 2) ^ 2 * exp (2 * (2 * log (1 + √2)) * Ts / Ws - 2) / (pH * Ts * (2 * (2 * log (1 + √2)) * Ts / Ws - 2 + 2))) _ pH :=
    (hasDerivAt_const _ ((2 * (2 * log (1 + √2)) * Ts / Ws - 2) ^ 2 * exp (2 * (2 * log (1 + √2)) * Ts / Ws - 2))).fun_div (((hasDerivAt_id' _).mul_const Ts).mul_const (2 * (2 * log (1 + √2)) * Ts / Ws - 2 + 2)) hne2
  rw [hder.deriv]
  grind

/-- At fixed T1, T2 and c2, the logarithmic sensitivity of the peak-shift energy to the initial coverage of the first run satisfies Ls·(c1/Ess)·∂Ess/∂c1 = 1. -/
theorem peak_shift_energy_sensitivity_to_first_coverage (T1 T2 c1 c2 Ls Ess : ℝ) (hT1 : 0 < T1) (hT2 : 0 < T2) (hc1 : 0 < c1) (hc2 : 0 < c2)
    (hne : 1 / T1 - 1 / T2 ≠ 0) (hne1 : Ess ≠ 0)
    (eLs : Ls = log (c1 * T1 ^ 2 / (c2 * T2 ^ 2))) (eEss : Ess = Ls / (1 / T1 - 1 / T2)) :
    Ls * c1 * deriv (fun c1 ↦ log (c1 * T1 ^ 2 / (c2 * T2 ^ 2)) / (1 / T1 - 1 / T2)) c1 / Ess = 1 := by
  subst eEss eLs
  have hder : HasDerivAt (fun c1 ↦ log (c1 * T1 ^ 2 / (c2 * T2 ^ 2)) / (1 / T1 - 1 / T2)) _ c1 :=
    ((((hasDerivAt_id' _).mul_const (T1 ^ 2)).div_const (c2 * T2 ^ 2)).log (by positivity)).div_const (1 / T1 - 1 / T2)
  rw [hder.deriv]
  grind

/-- At fixed T1, T2 and c1, the logarithmic sensitivity of the peak-shift energy to the initial coverage of the second run satisfies Ls·(c2/Ess)·∂Ess/∂c2 = −1. -/
theorem peak_shift_energy_sensitivity_to_second_coverage (T1 T2 c1 c2 Ls Ess : ℝ) (hT1 : 0 < T1) (hT2 : 0 < T2) (hc1 : 0 < c1) (hc2 : 0 < c2)
    (hne : 1 / T1 - 1 / T2 ≠ 0) (hne1 : Ess ≠ 0)
    (eLs : Ls = log (c1 * T1 ^ 2 / (c2 * T2 ^ 2))) (eEss : Ess = Ls / (1 / T1 - 1 / T2)) :
    Ls * c2 * deriv (fun c2 ↦ log (c1 * T1 ^ 2 / (c2 * T2 ^ 2)) / (1 / T1 - 1 / T2)) c2 / Ess = -1 := by
  subst eEss eLs
  have hder : HasDerivAt (fun c2 ↦ log (c1 * T1 ^ 2 / (c2 * T2 ^ 2)) / (1 / T1 - 1 / T2)) _ c2 :=
    (((hasDerivAt_const _ (c1 * T1 ^ 2)).fun_div ((hasDerivAt_id' _).mul_const (T2 ^ 2)) (by positivity)).log (by positivity)).div_const (1 / T1 - 1 / T2)
  rw [hder.deriv]
  grind

end DesorptionParametersFromTheHdLine
